import Mathlib

/-!
# Mean wire length in a stacked chip with random wiring

A chip holds N gates on m square tiers of L×L sites, so N = mL². Wires follow shortest paths along the lattice axes between two independent, uniformly distributed sites. In gate pitches, a step within a tier has length 1 and a step between tiers has length h > 0, independent of m.

The symbol n is the number of sites in a row. The gap after site k separates two random sites with probability 2(k/n)(1−k/n); summing over k = 1,…,n−1 gives their mean separation.

For L, m ≫ 1 the mean wire length is ℓ₀ = (2L+hm)/3. At fixed N and h, with m continuous, its least value is a = ∛(Nh), at m₀ = a/h. The symbol u is √(m/m₀), so L = a/u and hm = au².
-/

open Real

namespace MeanWireLengthInAStacked

/-- For n > 0, the expression (2/n²)[n·n(n−1)/2 − (n−1)n(2n−1)/6] for the mean separation of two random sites in a row equals (n − 1/n)/3. -/
theorem mean_row_separation_expression_simplifies (n : ℝ) (hn : 0 < n) :
    2 / n ^ 2 * (n * n * (n - 1) / 2 - (n - 1) * n * (2 * n - 1) / 6) = (n - 1 / n) / 3 := by
  field_simp
  ring

/-- For u > 0, the relative excess of the large-stack mean wire length over its least value, ℓ₀/a − 1 = (2/u + u²)/3 − 1, equals (u − 1)²(u + 2)/(3u). -/
theorem relative_excess_wire_length_factorization (u : ℝ) (hu : 0 < u) :
    (2 / u + u ^ 2) / 3 - 1 = (u - 1) ^ 2 * (u + 2) / (3 * u) := by
  field_simp
  ring

end MeanWireLengthInAStacked
